import Mathlib

/-!
# Electron diffusion between the free and ambipolar limits at a constant ion-to-electron density ratio

A steady, symmetric hydrogen discharge between two absorbing plates contains electrons and singly charged positive ions. Both species move by diffusion and drift with equal fluxes along x, and their density ratio r = (ion density)/(electron density) is uniform.

dE and dI are the diffusion coefficients of electrons and ions, uE and uI their mobilities. n is the electron density, g its derivative dn/dx, and Fs the space-charge field along x, with Fs = −As·g/n. Dss is the effective electron diffusion coefficient.

In dimensionless form, m = uI/uE, dl = dI/dE and fr = Dss/dE. pr = (Λ/λ_D)², where Λ is the plate distance divided by π and λ_D the electron Debye length at the midplane. The formula for pr comes from Poisson's equation imposed at the midplane only.
-/

open Real

namespace ElectronDiffusionBetweenTheFreeAnd

/-- In the space-charge field Fs, the diffusion and drift of the electrons add up to the flux −Dss·g. -/
theorem electron_flux_eq_effective_diffusion (dE dI uE uI r n g Dss As Fs : ℝ) (hdE : 0 < dE) (hdI : 0 < dI) (huE : 0 < uE)
    (huI : 0 < uI) (hr : 0 < r) (hn : 0 < n) (hg : 0 < g)
    (eDss : Dss = r * (dE * uI + dI * uE) / (r * uI + uE))
    (eAs : As = (dE - r * dI) / (uE + r * uI)) (eFs : Fs = (-As) * g / n) :
    (-dE) * g - uE * n * Fs = (-Dss) * g := by
  subst eFs eAs eDss
  field_simp
  ring

/-- In the same field Fs, the diffusion and drift of the ions, whose density is r·n, also add up to the flux −Dss·g. -/
theorem ion_flux_eq_effective_diffusion (dE dI uE uI r n g Dss As Fs : ℝ) (hdE : 0 < dE) (hdI : 0 < dI) (huE : 0 < uE)
    (huI : 0 < uI) (hr : 0 < r) (hn : 0 < n) (hg : 0 < g)
    (eDss : Dss = r * (dE * uI + dI * uE) / (r * uI + uE))
    (eAs : As = (dE - r * dI) / (uE + r * uI)) (eFs : Fs = (-As) * g / n) :
    (-r) * dI * g + r * uI * n * Fs = (-Dss) * g := by
  subst eFs eAs eDss
  field_simp
  ring

/-- The derivative of the relative diffusion coefficient Dss/dE with respect to the density ratio r, at fixed m and dl, is (m + dl)/(1 + r·m)². -/
theorem deriv_relative_diffusion_wrt_density_ratio (r m dl : ℝ) (hr : 0 < r) (hm : 0 < m) (hdl : 0 < dl) :
    deriv (fun r ↦ r * (m + dl) / (1 + r * m)) r = (m + dl) / (1 + r * m) ^ 2 := by
  have hder : HasDerivAt (fun r ↦ r * (m + dl) / (1 + r * m)) _ r :=
    ((hasDerivAt_id' _).mul_const (m + dl)).fun_div (((hasDerivAt_id' _).mul_const m).const_add 1) (by positivity)
  rw [hder.deriv]
  ring

/-- The relative diffusion coefficient fr equals 1 minus the product of the relative ion excess r − 1 and the squared length ratio pr. -/
theorem relative_diffusion_eq_one_sub_charge_excess_mul_pr (r m dl fr pr : ℝ) (hr : 0 < r) (hm : 0 < m) (hdl : 0 < dl)
    (hne : (r - 1) * (1 + r * m) ≠ 0) (efr : fr = r * (m + dl) / (1 + r * m))
    (epr : pr = (1 - r * dl) / ((r - 1) * (1 + r * m))) :
    fr = 1 - (r - 1) * pr := by
  subst epr efr
  grind

/-- At the density ratio r = 1/(m + 2·dl), the effective diffusion coefficient is half the free electron value. -/
theorem relative_diffusion_eq_half_at_density_ratio (m dl : ℝ) (hm : 0 < m) (hdl : 0 < dl) :
    1 / (m + 2 * dl) * (m + dl) / (1 + 1 / (m + 2 * dl) * m) = 1 / 2 := by
  field_simp
  ring

/-- At the density ratio r = 1/(m + 2·dl), where the electron diffusion coefficient is halved, the formula for (Λ/λ_D)² gives (m + 2·dl)/(2·(1 − m − 2·dl)). -/
theorem squared_length_ratio_at_half_diffusion (m dl : ℝ) (hm : 0 < m) (hdl : 0 < dl)
    (hne : (1 / (m + 2 * dl) - 1) * (1 + 1 / (m + 2 * dl) * m) ≠ 0)
    (hne1 : 2 * (1 - m - 2 * dl) ≠ 0) :
    (1 - 1 / (m + 2 * dl) * dl) / ((1 / (m + 2 * dl) - 1) * (1 + 1 / (m + 2 * dl) * m)) = (m + 2 * dl) / (2 * (1 - m - 2 * dl)) := by
  field_simp
  ring

end ElectronDiffusionBetweenTheFreeAnd
